import Mathlib

/-!
# Transconductance and capacitance matching of a MOS transistor at fixed drain current

A long n-channel transistor in saturation, with constant mobility μ, length L and channel thermal noise alone, reads charge at a node with external capacitance C. The variable q > 0 is the inversion charge per area at the source in units of 2C′ₒₓU_T, with C′ₒₓ the oxide capacitance per area and U_T the thermal voltage.

The following model relations are premises. The drain current is I = Iₛ(q² + q), with Iₛ = 2μC′ₒₓU_T²W/L for width W. At fixed source voltage, q follows the gate voltage V_G as dq/dV_G = q/[U_T(2q + 1)]. When W varies at fixed I, the gate capacitance is C_g = K(2q + 3)/[3(q + 1)³], where K = IL²/(2μU_T²). The input charge noise, proportional to (C + C_g)²(4q + 3), is then stationary in q where K/C = 2(q + 1)⁴/(4q² + 10q + 5).
-/

open Real

namespace TransconductanceAndCapacitanceMatchingOfA

/-- For q > 0, the derivative of the normalized drain current I/Iₛ = q² + q with respect to q, multiplied by U_T·dq/dV_G = q/(2q + 1), equals q. This product is the transconductance dI/dV_G in units of Iₛ/U_T. -/
theorem normalized_transconductance_eq_source_charge (q : ℝ) (hq : 0 < q) :
    deriv (fun q ↦ q ^ 2 + q) q * q / (2 * q + 1) = q := by
  have hder : HasDerivAt (fun q ↦ q ^ 2 + q) _ q :=
    ((hasDerivAt_id' _).fun_pow 2).fun_add (hasDerivAt_id' _)
  rw [hder.deriv]
  field_simp
  ring

/-- For q > 0, inserting the stationary-noise value K/C = 2(q + 1)⁴/(4q² + 10q + 5) into C_g/C = (K/C)(2q + 3)/[3(q + 1)³] gives C_g/C = (1 + 1/(4q² + 10q + 5))/3. -/
theorem capacitance_ratio_at_stationary_noise (q : ℝ) (hq : 0 < q) :
    2 * (q + 1) ^ 4 / (4 * q ^ 2 + 10 * q + 5) * (2 * q + 3) / (3 * (q + 1) ^ 3) = (1 + 1 / (4 * q ^ 2 + 10 * q + 5)) / 3 := by
  field_simp
  ring

end TransconductanceAndCapacitanceMatchingOfA
